import Mathlib

/-!
# Crack-tip openings in a loaded chain with brittle bonds

A chain with neighbour springs of stiffness K is held to a rigid base by brittle linear bonds of stiffness k. Loading springs of stiffness s join its sites to a grip at displacement Δ. The bonds at sites n ≤ 0 are broken, those at n ≥ 1 intact. In static equilibrium the opening of site n above the base is uₙ = Δ − P·aⁿ for n ≤ 1 and uₙ = u∞ + Q·b⁻ⁿ for n ≥ 0, where u∞ is the opening far ahead of the crack front. The numbers a > 1 and b > 1 are the factors per site in these two profiles, with (a−1)²/a = s/K and (b−1)²/b = (k+s)/K. The drop in opening across the crack front is d = u₀ − u₁.
-/

open Real

namespace CrackTipOpeningsInALoaded

/-- The difference between (b−1)²/b = (k+s)/K and (a−1)²/a = s/K, which is the stiffness ratio k/K, equals (b−a)(ab−1)/(ab). -/
theorem bond_stiffness_ratio_from_profile_factors (a b : ℝ) (ha : 0 < a) (hb : 0 < b) :
    (b - 1) ^ 2 / b - (a - 1) ^ 2 / a = (b - a) * (a * b - 1) / (a * b) := by
  field_simp
  ring

/-- The amplitudes P/d = 1/(a−1) and Q/d = b/(b−1), both measured in units of the drop d, add up to (ab−1)/((a−1)(b−1)). -/
theorem sum_of_profile_amplitudes_per_tip_drop (a b : ℝ) (ha : 0 < a) (hb : 0 < b) (hne : a - 1 ≠ 0) (hne1 : b - 1 ≠ 0)
    (hne2 : (a - 1) * (b - 1) ≠ 0) :
    1 / (a - 1) + b / (b - 1) = (a * b - 1) / ((a - 1) * (b - 1)) := by
  field_simp
  ring

/-- If the amplitude behind the front is P/Δ = (b−a)/(a(b−1)), the relative opening of the last broken site, u₀/Δ = 1 − P/Δ, equals b(a−1)/(a(b−1)). -/
theorem last_broken_site_opening_from_amplitude (a b : ℝ) (ha : 0 < a) (hb : 0 < b) (hne : a * (b - 1) ≠ 0) :
    1 - (b - a) / (a * (b - 1)) = b * (a - 1) / (a * (b - 1)) := by
  grind

/-- Subtracting the relative drop d/Δ = (b−a)(a−1)/(a(b−1)) from the relative opening u₀/Δ = b(a−1)/(a(b−1)) of the last broken site gives the relative opening of the first intact site, u₁/Δ = (a−1)/(b−1). -/
theorem first_intact_site_opening_from_tip_drop (a b : ℝ) (ha : 0 < a) (hb : 0 < b) (hne : a * (b - 1) ≠ 0) (hne1 : b - 1 ≠ 0) :
    b * (a - 1) / (a * (b - 1)) - (b - a) * (a - 1) / (a * (b - 1)) = (a - 1) / (b - 1) := by
  field_simp
  ring

end CrackTipOpeningsInALoaded
